import Mathlib

/-!
# Hartree screening in gated bilayer graphene: interlayer field and neutrality relation

A Bernal-stacked graphene bilayer lies between two gates. Its layers are treated as uniform charged sheets, with layer 2 above layer 1. Db is the displacement field below layer 1, positive from layer 1 to layer 2; n1 and n2 are the excess electron densities per area of the layers, and q is the elementary charge (positive).

The electrons interact through the mean electrostatic potential, at zero temperature. u > 0 is the self-consistent on-site energy of layer 1 minus that of layer 2, and g is the vertical coupling between the dimer sites. In a two-band model with vp ≤ g and u ≪ g, the external energy difference set by the gates at neutrality is u·(1 + w·ln(4g/u)). Here w = c₀q²g/(4πε₀εᵣħ²v²), with layer spacing c₀, in-plane velocity v, in-plane momentum p and relative permittivity εᵣ between the layers.
-/

open Real

namespace HartreeScreeningInGatedBilayerGraphene

/-- The displacement field between the layers, Db − q·n1, equals the mean of the fields below and above the bilayer minus q/2 times the density difference n1 − n2. -/
theorem interlayer_field_eq_mean_outer_field_sub_imbalance (Db n1 n2 q : ℝ) :
    Db - q * n1 = (Db + (Db - q * (n1 + n2))) / 2 - q * (n1 - n2) / 2 := by
  ring

/-- At neutrality, the derivative of the external energy difference u·(1 + w·ln(4g/u)) with respect to the self-consistent energy difference u is 1 + w·(ln(4g/u) − 1). -/
theorem deriv_external_energy_difference_at_neutrality (u w g : ℝ) (hu : 0 < u) (hw : 0 < w) (hg : 0 < g) :
    deriv (fun u ↦ u * (1 + w * log (4 * g / u))) u = 1 + w * (log (4 * g / u) - 1) := by
  have hder : HasDerivAt (fun u ↦ u * (1 + w * log (4 * g / u))) _ u :=
    (hasDerivAt_id' _).fun_mul (((((hasDerivAt_const _ (4 * g)).fun_div (hasDerivAt_id' _) (by positivity)).log (by positivity)).const_mul w).const_add 1)
  rw [hder.deriv]
  field_simp
  ring

end HartreeScreeningInGatedBilayerGraphene
